import Mathlib

/-!
# Linewidth variation under dose and focus errors in lithography

An isolated line is printed by lithography. Its linewidth is modelled as CD₀ + a·e + (b + c·e)·f², where e is the fractional dose error (positive for overdose), f is the focus error measured from best focus, and CD₀ is the linewidth at e = f = 0. The constants a, b and c are the coefficients of e, f² and e·f². The two errors are independent and normal with zero mean; s is the standard deviation of e and w that of f. The scaled errors are x = e/s and y = f/w. Where the mean dose is offset, s·x is the dose error about the new mean, with s still referred to the original nominal dose.
-/

open Real

namespace LinewidthVariationUnderDoseAndFocus

/-- The deviation of the linewidth from CD₀ is the sum of a constant b·w², a dose term in x, a focus term in y² − 1 and an interaction term in x·(y² − 1). -/
theorem linewidth_deviation_hermite_expansion (a b c x y s w : ℝ) (hs : 0 < s) (hw : 0 < w) :
    a * s * x + (b + c * s * x) * w ^ 2 * y ^ 2 = b * w ^ 2 + s * (a + c * w ^ 2) * x + b * w ^ 2 * (y ^ 2 - 1) + c * s * w ^ 2 * x * (y ^ 2 - 1) := by
  ring

/-- The dose part s²(a + c·w²)², the focus part 2b²w⁴ and the interaction part 2c²s²w⁴ of the linewidth variance add up to s²(a² + 2ac·w² + 3c²w⁴) + 2b²w⁴. -/
theorem dose_focus_interaction_parts_sum (a b c s w : ℝ) (hs : 0 < s) (hw : 0 < w) :
    s ^ 2 * (a + c * w ^ 2) ^ 2 + 2 * b ^ 2 * w ^ 4 + 2 * c ^ 2 * s ^ 2 * w ^ 4 = s ^ 2 * (a ^ 2 + 2 * a * c * w ^ 2 + 3 * c ^ 2 * w ^ 4) + 2 * b ^ 2 * w ^ 4 := by
  ring

/-- With the mean dose offset by the fraction −b/c, where c is nonzero, the deviation of the linewidth from CD₀ is a constant shift −a·b/c plus a term in the remaining dose error and a term in its product with the squared focus error. No term in the squared focus error alone is left. -/
theorem linewidth_deviation_at_isofocal_dose (a b c x y s w : ℝ) (hs : 0 < s) (hw : 0 < w) (hne : c ≠ 0) :
    a * ((-b) / c + s * x) + (b + c * ((-b) / c + s * x)) * w ^ 2 * y ^ 2 = (-a) * b / c + a * s * x + c * s * x * w ^ 2 * y ^ 2 := by
  field_simp
  ring

end LinewidthVariationUnderDoseAndFocus
